import Mathlib

/-!
# The Y-function I/√gₘ of a p-channel transistor with series resistance

A p-channel nanosheet transistor operates at low drain bias, with series resistance split equally between source and drain. Voltages are positive magnitudes: d is the drain voltage and V = V_G − V_t − d/2 the overdrive (V_G gate voltage, V_t threshold). The gain factor is b = μ₀CP/L (low-field mobility, gate capacitance per area, gated perimeter, gate length); t is the mobility reduction coefficient in μ₀/(1 + tV).

The current laws are premises. For constant series resistance r, the current is i0 = bdV/(1 + (t + br)V). For series resistance r + q/V, it is i5 = d/(1/(bV) + t/b + r + q/V), and ba = b/(1 + bq) is the apparent gain factor. For a current I, the transconductance is gₘ = ∂I/∂V at fixed d, and Y² = I²/gₘ. In the dimensionless exponential example, k0 is a constant added to 1/I.
-/

open Real

namespace TheYFunctionIGOf

/-- If a positive constant k0 is added to the reciprocal of the example current exp(V), giving I = 1/(exp(−V) + k0), then I²/gₘ = exp(V) for V > 0 and nonzero gₘ, whatever the value of k0. -/
theorem y_squared_of_exponential_current_independent_of_added_constant (V k0 : ℝ) (hV : 0 < V) (hk0 : 0 < k0) (hne : deriv (fun V ↦ 1 / (exp (-V) + k0)) V ≠ 0) :
    (1 / (exp (-V) + k0)) ^ 2 / deriv (fun V ↦ 1 / (exp (-V) + k0)) V = exp V := by
  have hder : HasDerivAt (fun V ↦ 1 / (exp (-V) + k0)) _ V :=
    (hasDerivAt_const _ 1).fun_div ((hasDerivAt_id' _).fun_neg.exp.add_const k0) (by positivity)
  rw [hder.deriv]
  simp only [Real.exp_add, Real.exp_sub, Real.exp_neg]
  field_simp
  ring

/-- For the current i0 with constant series resistance and nonzero transconductance, Y² = i0²/gₘ equals b·d·V², which contains neither the resistance r nor the mobility reduction coefficient t. -/
theorem y_squared_independent_of_series_resistance_and_mobility_reduction (V b d t r i0 : ℝ) (hV : 0 < V) (hb : 0 < b) (hd : 0 < d) (ht : 0 < t) (hr : 0 < r)
    (hne : deriv (fun V ↦ b * d * V / (1 + (t + b * r) * V)) V ≠ 0)
    (ei0 : i0 = b * d * V / (1 + (t + b * r) * V)) :
    i0 ^ 2 / deriv (fun V ↦ b * d * V / (1 + (t + b * r) * V)) V = b * d * V ^ 2 := by
  subst ei0
  have hder : HasDerivAt (fun V ↦ b * d * V / (1 + (t + b * r) * V)) _ V :=
    ((hasDerivAt_id' _).const_mul (b * d)).fun_div (((hasDerivAt_id' _).const_mul (t + b * r)).const_add 1) (by positivity)
  rw [hder.deriv]
  field_simp
  ring

/-- With constant series resistance r, the derivative of the current with respect to the overdrive V is gₘ = b·d/(1 + (t + b·r)·V)². -/
theorem transconductance_with_constant_series_resistance (V b d t r : ℝ) (hV : 0 < V) (hb : 0 < b) (hd : 0 < d) (ht : 0 < t) (hr : 0 < r) :
    deriv (fun V ↦ b * d * V / (1 + (t + b * r) * V)) V = b * d / (1 + (t + b * r) * V) ^ 2 := by
  have hder : HasDerivAt (fun V ↦ b * d * V / (1 + (t + b * r) * V)) _ V :=
    ((hasDerivAt_id' _).const_mul (b * d)).fun_div (((hasDerivAt_id' _).const_mul (t + b * r)).const_add 1) (by positivity)
  rw [hder.deriv]
  ring

/-- With series resistance r + q/V, the apparent reduction coefficient ba·d/i5 − 1/V, formed from the current and the apparent gain factor ba, equals t + ba·(r − t·q). -/
theorem apparent_reduction_coefficient_with_gate_dependent_resistance (V b d t r q ba i5 : ℝ) (hV : 0 < V) (hb : 0 < b) (hd : 0 < d) (ht : 0 < t) (hr : 0 < r)
    (hq : 0 < q) (eba : ba = b / (1 + b * q))
    (ei5 : i5 = d / (1 / (b * V) + t / b + r + q / V)) :
    ba * d / i5 - 1 / V = t + ba * (r - t * q) := by
  subst ei5 eba
  field_simp
  ring

end TheYFunctionIGOf
